import Mathlib

/-!
# Static and isothermal output conductance of a self-heated transistor

A transistor in saturation, with fixed gate bias and grounded source, is heated by its own drain current. The channel has a single temperature, which exceeds ambient by r times current times drain voltage v, where r is the constant thermal resistance. At the reference ambient temperature, Js = i0 + s0·v is the current the transistor would carry without self-heating; i0 is its value extrapolated to v = 0 and s0 its slope in v. The model current is Js·(1 − b·ΔT), where ΔT is the channel temperature minus the reference ambient temperature and b is a positive coefficient. Icur is the static current, self-heating included, at the reference ambient temperature. Iamb is the static current when ambient is shifted by tau from the reference. The static conductance is the derivative of the static current with respect to v at the reference ambient temperature.
-/

open Real

namespace StaticAndIsothermalOutputConductanceOf

/-- The static current Icur = Js/(1 + b·r·v·Js) satisfies the model's current law with the channel warmed by r·Icur·v above the reference ambient temperature. -/
theorem static_current_satisfies_self_heating_equation (v i0 s0 b r Js Icur : ℝ) (hv : 0 < v) (hi0 : 0 < i0) (hs0 : 0 < s0) (hb : 0 < b)
    (hr : 0 < r) (eJs : Js = i0 + s0 * v) (eIcur : Icur = Js / (1 + b * r * v * Js)) :
    Icur = Js * (1 - b * r * Icur * v) := by
  subst eIcur eJs
  field_simp
  ring

/-- The static conductance equals (g + a·r·Icur)/(1 − a·r·v). Here g = s0·(1 − b·r·Icur·v) is the conductance at constant channel temperature, and a = −b·Js is the derivative of the current with respect to channel temperature at constant drain voltage. -/
theorem static_conductance_from_voltage_and_temperature_derivatives (v i0 s0 b r Js Icur : ℝ) (hv : 0 < v) (hi0 : 0 < i0) (hs0 : 0 < s0) (hb : 0 < b)
    (hr : 0 < r) (eJs : Js = i0 + s0 * v) (eIcur : Icur = Js / (1 + b * r * v * Js)) :
    deriv (fun v ↦ (i0 + s0 * v) / (1 + b * r * v * (i0 + s0 * v))) v = (s0 * (1 - b * r * Icur * v) - b * Js * r * Icur) / (1 + b * Js * r * v) := by
  subst eIcur eJs
  have hder : HasDerivAt (fun v ↦ (i0 + s0 * v) / (1 + b * r * v * (i0 + s0 * v))) _ v :=
    (((hasDerivAt_id' _).const_mul s0).const_add i0).fun_div ((((hasDerivAt_id' _).const_mul (b * r)).fun_mul (((hasDerivAt_id' _).const_mul s0).const_add i0)).const_add 1) (by positivity)
  rw [hder.deriv]
  field_simp
  ring

/-- The static conductance equals Icur²·(s0/Js² − b·r). -/
theorem static_conductance_closed_form (v i0 s0 b r Js Icur : ℝ) (hv : 0 < v) (hi0 : 0 < i0) (hs0 : 0 < s0) (hb : 0 < b)
    (hr : 0 < r) (eJs : Js = i0 + s0 * v) (eIcur : Icur = Js / (1 + b * r * v * Js)) :
    deriv (fun v ↦ (i0 + s0 * v) / (1 + b * r * v * (i0 + s0 * v))) v = Icur ^ 2 * (s0 / Js ^ 2 - b * r) := by
  subst eIcur eJs
  have hder : HasDerivAt (fun v ↦ (i0 + s0 * v) / (1 + b * r * v * (i0 + s0 * v))) _ v :=
    (((hasDerivAt_id' _).const_mul s0).const_add i0).fun_div ((((hasDerivAt_id' _).const_mul (b * r)).fun_mul (((hasDerivAt_id' _).const_mul s0).const_add i0)).const_add 1) (by positivity)
  rw [hder.deriv]
  field_simp
  ring

/-- With ambient shifted by tau, the static current Iamb = Js·(1 − b·tau)/(1 + b·r·v·Js) satisfies the model's current law with the channel at tau + r·v·Iamb above the reference ambient temperature. -/
theorem static_current_at_shifted_ambient_satisfies_self_heating_equation (v i0 s0 b r tau Js Iamb : ℝ) (hv : 0 < v) (hi0 : 0 < i0) (hs0 : 0 < s0) (hb : 0 < b)
    (hr : 0 < r) (eJs : Js = i0 + s0 * v)
    (eIamb : Iamb = Js * (1 - b * tau) / (1 + b * r * v * Js)) :
    Iamb = Js * (1 - b * (tau + r * v * Iamb)) := by
  subst eIamb eJs
  field_simp
  ring

/-- At constant drain voltage, the derivative of the static current with respect to ambient temperature, taken at the reference ambient temperature, is −b·Icur. -/
theorem ambient_temperature_derivative_of_static_current (v i0 s0 b r Js Icur : ℝ) (hv : 0 < v) (hi0 : 0 < i0) (hs0 : 0 < s0) (hb : 0 < b)
    (hr : 0 < r) (eJs : Js = i0 + s0 * v) (eIcur : Icur = Js / (1 + b * r * v * Js)) :
    deriv (fun tau ↦ (i0 + s0 * v) * (1 - b * tau) / (1 + b * r * v * (i0 + s0 * v))) 0 = (-b) * Icur := by
  subst eIcur eJs
  have hder : HasDerivAt (fun tau ↦ (i0 + s0 * v) * (1 - b * tau) / (1 + b * r * v * (i0 + s0 * v))) _ 0 :=
    ((((hasDerivAt_id' _).const_mul b).const_sub 1).const_mul (i0 + s0 * v)).div_const (1 + b * r * v * (i0 + s0 * v))
  rw [hder.deriv]
  ring

/-- Let g_st be the static conductance and s = −b·Icur the derivative of the static current with respect to ambient temperature. If 1 + s·r·v is not zero, then (g_st − s·r·Icur)/(1 + s·r·v) equals s0·Icur/Js, the conductance at constant channel temperature. -/
theorem isothermal_conductance_from_static_derivatives (v i0 s0 b r Js Icur : ℝ) (hv : 0 < v) (hi0 : 0 < i0) (hs0 : 0 < s0) (hb : 0 < b)
    (hr : 0 < r) (hne : 1 - b * r * Icur * v ≠ 0) (eJs : Js = i0 + s0 * v)
    (eIcur : Icur = Js / (1 + b * r * v * Js)) :
    (deriv (fun v ↦ (i0 + s0 * v) / (1 + b * r * v * (i0 + s0 * v))) v + b * r * Icur ^ 2) / (1 - b * r * Icur * v) = s0 * Icur / Js := by
  subst eIcur eJs
  have hder : HasDerivAt (fun v ↦ (i0 + s0 * v) / (1 + b * r * v * (i0 + s0 * v))) _ v :=
    (((hasDerivAt_id' _).const_mul s0).const_add i0).fun_div ((((hasDerivAt_id' _).const_mul (b * r)).fun_mul (((hasDerivAt_id' _).const_mul s0).const_add i0)).const_add 1) (by positivity)
  rw [hder.deriv]
  field_simp
  ring

end StaticAndIsothermalOutputConductanceOf
